import Mathlib

/-!
# Carrier production and front steepness in a bistable rectifier model

In a model of a bistable rectifier, excess carriers diffuse along the width of the device and are produced locally at the net rate g = −k(u − u1)(u − u2)(u − u3). Here u is the excess-carrier density, averaged over the cross-section and divided by a fixed reference density, and k is a rate constant. The zeros u1 < u2 < u3 of g are the blocking state, the threshold and the conducting state.

A plasma front is a density profile U(z) that moves without changing shape and falls strictly from u3 to u1, where z is the position along the width measured in the frame moving with the front. For two such fronts, A and B, pA and pB are the values of the steepness −dU/dz at the point where the density equals u.
-/

open Real

namespace CarrierProductionAndFrontSteepnessIn

/-- At the blocking state u1, the derivative of the net carrier production with respect to the density u is −k(u2 − u1)(u3 − u1). -/
theorem deriv_production_at_blocking_state (k u1 u2 u3 : ℝ) (hk : 0 < k) (hu1 : 0 < u1) (hu2 : 0 < u2) (hu3 : 0 < u3) :
    deriv (fun u ↦ (-k) * (u - u1) * (u - u2) * (u - u3)) u1 = (-k) * (u2 - u1) * (u3 - u1) := by
  have hder : HasDerivAt (fun u ↦ (-k) * (u - u1) * (u - u2) * (u - u3)) _ u1 :=
    ((((hasDerivAt_id' _).sub_const u1).const_mul (-k)).fun_mul ((hasDerivAt_id' _).sub_const u2)).fun_mul ((hasDerivAt_id' _).sub_const u3)
  rw [hder.deriv]
  ring

/-- At the threshold u2, the derivative of the net carrier production with respect to the density u is k(u2 − u1)(u3 − u2). -/
theorem deriv_production_at_threshold (k u1 u2 u3 : ℝ) (hk : 0 < k) (hu1 : 0 < u1) (hu2 : 0 < u2) (hu3 : 0 < u3) :
    deriv (fun u ↦ (-k) * (u - u1) * (u - u2) * (u - u3)) u2 = k * (u2 - u1) * (u3 - u2) := by
  have hder : HasDerivAt (fun u ↦ (-k) * (u - u1) * (u - u2) * (u - u3)) _ u2 :=
    ((((hasDerivAt_id' _).sub_const u1).const_mul (-k)).fun_mul ((hasDerivAt_id' _).sub_const u2)).fun_mul ((hasDerivAt_id' _).sub_const u3)
  rw [hder.deriv]
  ring

/-- At the conducting state u3, the derivative of the net carrier production with respect to the density u is −k(u3 − u1)(u3 − u2). -/
theorem deriv_production_at_conducting_state (k u1 u2 u3 : ℝ) (hk : 0 < k) (hu1 : 0 < u1) (hu2 : 0 < u2) (hu3 : 0 < u3) :
    deriv (fun u ↦ (-k) * (u - u1) * (u - u2) * (u - u3)) u3 = (-k) * (u3 - u1) * (u3 - u2) := by
  have hder : HasDerivAt (fun u ↦ (-k) * (u - u1) * (u - u2) * (u - u3)) _ u3 :=
    ((((hasDerivAt_id' _).sub_const u1).const_mul (-k)).fun_mul ((hasDerivAt_id' _).sub_const u2)).fun_mul ((hasDerivAt_id' _).sub_const u3)
  rw [hder.deriv]
  ring

/-- For two fronts with steepnesses pA and pB at the same density, the difference g/pB − g/pA equals g(pA − pB)/(pA pB). -/
theorem production_over_steepness_difference (k u1 u2 u3 u pA pB g : ℝ) (hk : 0 < k) (hu1 : 0 < u1) (hu2 : 0 < u2) (hu3 : 0 < u3)
    (hu : 0 < u) (hpA : 0 < pA) (hpB : 0 < pB)
    (eg : g = (-k) * (u - u1) * (u - u2) * (u - u3)) :
    (-g) / pA + g / pB = g * (pA - pB) / (pA * pB) := by
  subst eg
  field_simp
  ring

end CarrierProductionAndFrontSteepnessIn
